import Mathlib

/-!
# Elastic recoil of a nucleus struck by a neutron

A neutron of mass m and momentum p strikes a free nucleus at rest. The collision is elastic and the kinematics is Newtonian. A is the ratio of the nuclear mass to the neutron mass, so the nucleus has mass A·m. After the collision the nucleus has momentum P, directed at the angle phi to the initial neutron momentum. By momentum conservation, the square of the neutron momentum is then p² − 2·p·P·cos phi + P². The kinetic energy of the neutron before the collision is p²/(2·m), and that of the recoiling nucleus is P²/(2·A·m). The kinematic factor (A + 1)²/(4·A) is the ratio of the initial neutron energy to the largest recoil energy that the collision allows.
-/

open Real

namespace ElasticRecoilOfANucleusStruck

/-- With the recoil momentum P = 2·A·p·cos phi/(A + 1), the kinetic energies of the neutron and the nucleus after the collision add up to the kinetic energy of the neutron before it. -/
theorem recoil_momentum_conserves_kinetic_energy (m A p phi P : ℝ) (hm : 0 < m) (hA : 0 < A) (hp : 0 < p) (hphi : 0 < phi)
    (eP : P = 2 * A * p * cos phi / (A + 1)) :
    (p ^ 2 - 2 * p * P * cos phi + P ^ 2) / (2 * m) + P ^ 2 / (2 * A * m) = p ^ 2 / (2 * m) := by
  subst eP
  field_simp
  ring

/-- With this recoil momentum, the kinetic energy of the nucleus is the initial kinetic energy of the neutron times 4·A/(A + 1)² · cos² phi. -/
theorem recoil_energy_at_angle (m A p phi P : ℝ) (hm : 0 < m) (hA : 0 < A) (hp : 0 < p) (hphi : 0 < phi)
    (eP : P = 2 * A * p * cos phi / (A + 1)) :
    P ^ 2 / (2 * A * m) = 4 * A / (A + 1) ^ 2 * p ^ 2 / (2 * m) * (cos phi) ^ 2 := by
  subst eP
  field_simp
  ring

/-- The kinematic factor (A + 1)²/(4·A) equals 1 plus the term (A − 1)²/(4·A). -/
theorem kinematic_factor_eq_one_add_square_term (A : ℝ) (hA : 0 < A) :
    (A + 1) ^ 2 / (4 * A) = 1 + (A - 1) ^ 2 / (4 * A) := by
  field_simp
  ring

/-- The derivative of the kinematic factor with respect to the mass ratio A is (A² − 1)/(4·A²). -/
theorem deriv_kinematic_factor_wrt_mass_ratio (A : ℝ) (hA : 0 < A) :
    deriv (fun A ↦ (A + 1) ^ 2 / (4 * A)) A = (A ^ 2 - 1) / (4 * A ^ 2) := by
  have hder : HasDerivAt (fun A ↦ (A + 1) ^ 2 / (4 * A)) _ A :=
    (((hasDerivAt_id' _).add_const 1).fun_pow 2).fun_div ((hasDerivAt_id' _).const_mul 4) (by positivity)
  rw [hder.deriv]
  ring

end ElasticRecoilOfANucleusStruck
